import Mathlib

/-!
# Threshold thickness for dislocation glide in a SiGe film during condensation

Oxidation thins a uniform SiGe film on silicon, conserving the inventory Qs = xH (germanium fraction x, thickness H). The coherent film has compressive strain ms·x. Film and base are isotropic, with shear modulus mus and Poisson ratio ns. A threading dislocation glides without friction, laying down a 60° misfit segment with Burgers vector length bb, strain-relieving component bb/2 and core radius bb/aa.

The driving force is M·ms·Qs·bb/2, with biaxial modulus M = 2·mus·(1+ns)/(1−ns). The resistance is K·ln(aa·H/bb), with K = mus·bb²·(1−ns/4)/(4π(1−ns)). With the length ls = K/(M·ms·bb/2), these forces balance at the threshold thickness H* = (bb/aa)·exp(Qs/ls), below which the dislocation glides. These expressions are taken as given; log denotes the natural logarithm.
-/

open Real

namespace ThresholdThicknessForDislocationGlideIn

/-- The ratio of the line energy prefactor K to the driving force per unit inventory, M·ms·bb/2, equals bb·(1−ns/4)/(4π(1+ns)·ms), in which the shear modulus does not appear. -/
theorem characteristic_length_independent_of_shear_modulus (bb mus ms ns : ℝ) (hbb : 0 < bb) (hmus : 0 < mus) (hms : 0 < ms) (hns : 0 < ns)
    (hne : 2 * mus * (1 + ns) / (1 - ns) * ms * bb / 2 ≠ 0) (hne1 : 4 * π * (1 - ns) ≠ 0)
    (hne2 : 1 - ns ≠ 0) :
    mus * bb ^ 2 * (1 - ns / 4) / (4 * π * (1 - ns)) / (2 * mus * (1 + ns) / (1 - ns) * ms * bb / 2) = bb * (1 - ns / 4) / (4 * π * (1 + ns) * ms) := by
  field_simp

/-- At fixed bb, aa and ls, the germanium inventory Qs times the derivative of ln H* with respect to Qs equals Qs/ls. -/
theorem threshold_log_sensitivity_to_inventory (bb aa Qs ls : ℝ) (hbb : 0 < bb) (haa : 0 < aa) (hQs : 0 < Qs) (hls : 0 < ls) :
    Qs * deriv (fun Qs ↦ log (bb / aa * exp (Qs / ls))) Qs = Qs / ls := by
  have hder : HasDerivAt (fun Qs ↦ log (bb / aa * exp (Qs / ls))) _ Qs :=
    (((hasDerivAt_id' _).div_const ls).exp.const_mul (bb / aa)).log (by positivity)
  rw [hder.deriv]
  field_simp

/-- At fixed bb, aa and Qs, the length ls times the derivative of ln H* with respect to ls equals −Qs/ls. -/
theorem threshold_log_sensitivity_to_characteristic_length (bb aa Qs ls : ℝ) (hbb : 0 < bb) (haa : 0 < aa) (hQs : 0 < Qs) (hls : 0 < ls) :
    ls * deriv (fun ls ↦ log (bb / aa * exp (Qs / ls))) ls = (-Qs) / ls := by
  have hder : HasDerivAt (fun ls ↦ log (bb / aa * exp (Qs / ls))) _ ls :=
    (((hasDerivAt_const _ Qs).fun_div (hasDerivAt_id' _) (by positivity)).exp.const_mul (bb / aa)).log (by positivity)
  rw [hder.deriv]
  field_simp
  ring

end ThresholdThicknessForDislocationGlideIn
